import Mathlib

/-!
# Space-charge-limited electron flow in a short collector

Electrons enter a planar, undoped semiconductor layer of length L at rest and carry a steady current density of magnitude J across a potential drop V. The band is parabolic with mass m, the permittivity is ε, e > 0 is the elementary charge, and all electrons at a given position have the same velocity.

In the first theorem the motion is collisionless and the field at the entrance may be nonzero. There x = v₁T/L, with transit time T and exit velocity v₁ = √(2eV/m), and 27(x − 2)/x³ is J divided by its value for zero entrance field, at the same V and L.

In the second theorem the entrance field is zero and a friction force −m·(velocity)/τ acts, with constant τ. There t is the time since entry divided by τ, and t − 1 + exp(−t) is the velocity divided by eJτ²/(mε).
-/

open Real

namespace SpaceChargeLimitedElectronFlowIn

/-- For x > 0, the derivative of the scaled current density 27(x − 2)/x³ with respect to the scaled transit time x is 54(3 − x)/x⁴. -/
theorem deriv_scaled_current_wrt_scaled_transit_time (x : ℝ) (hx : 0 < x) :
    deriv (fun x ↦ 27 * (x - 2) / x ^ 3) x = 54 * (3 - x) / x ^ 4 := by
  have hder : HasDerivAt (fun x ↦ 27 * (x - 2) / x ^ 3) _ x :=
    (((hasDerivAt_id' _).sub_const 2).const_mul 27).fun_div ((hasDerivAt_id' _).fun_pow 3) (by positivity)
  rw [hder.deriv]
  field_simp
  ring

/-- For t > 0, the scaled velocity t − 1 + exp(−t) satisfies the scaled equation of motion with friction: its derivative with respect to t plus the velocity itself equals t. -/
theorem scaled_velocity_satisfies_friction_equation (t : ℝ) (ht : 0 < t) :
    deriv (fun t ↦ t - 1 + exp (-t)) t + t - 1 + exp (-t) = t := by
  have hder : HasDerivAt (fun t ↦ t - 1 + exp (-t)) _ t :=
    ((hasDerivAt_id' _).sub_const 1).fun_add (hasDerivAt_id' _).fun_neg.exp
  rw [hder.deriv]
  ring

end SpaceChargeLimitedElectronFlowIn
